import Mathlib

/-!
# The projected aluminium net of c-plane sapphire and thermal expansion of a lattice constant

A wurtzite nitride film grows on c-plane sapphire, its sites assumed to lie above the aluminium positions projected on that plane. Sapphire's hexagonal in-plane axes have length a and enclose 120°. With the first Cartesian axis along one of them, the projected positions form a triangular net with basis b₁ = a(1/2, √3/6) and b₂ = a(0, 1/√3), and spacing a/√3. The symbols m and n are the coefficients of a vector m b₁ + n b₂; they are integers for net vectors, and the theorems take them as positive reals. Write N = m² + mn + n².

Thermal expansion is assumed to have a constant coefficient. In the last theorem, a is the in-plane lattice constant of film or substrate at a reference temperature T₀, x is the temperature rise T − T₀, and k is the in-plane linear expansion coefficient.
-/

open Real

namespace TheProjectedAluminiumNetOfC

/-- For positive a, m and n, the vector m b₁ + n b₂, with Cartesian components ma/2 and m√3a/6 + na/√3, has squared length (a²/3)(m² + mn + n²). -/
theorem projected_net_vector_squared_length (a m n : ℝ) (ha : 0 < a) (hm : 0 < m) (hn : 0 < n) :
    (m * a / 2) ^ 2 + (m * √3 * a / 6 + n * a / √3) ^ 2 = a ^ 2 / 3 * (m ^ 2 + m * n + n ^ 2) := by
  field_simp
  rw [Real.sq_sqrt (by positivity)]
  ring

/-- For positive m and n, the squared length in units of the squared net spacing, N = m² + mn + n², satisfies 4N = (2m + n)² + 3n². -/
theorem four_times_net_form_eq_square_add_three_squares (m n : ℝ) (hm : 0 < m) (hn : 0 < n) :
    4 * (m ^ 2 + m * n + n ^ 2) = (2 * m + n) ^ 2 + 3 * n ^ 2 := by
  ring

/-- For positive a, k and x, the derivative of the lattice constant a·exp(kx) with respect to the temperature rise x, divided by that lattice constant, equals k. -/
theorem exponential_lattice_constant_has_constant_expansion_coefficient (a x k : ℝ) (ha : 0 < a) (hx : 0 < x) (hk : 0 < k) :
    deriv (fun x ↦ a * exp (k * x)) x / (a * exp (k * x)) = k := by
  have hder : HasDerivAt (fun x ↦ a * exp (k * x)) _ x :=
    ((hasDerivAt_id' _).const_mul k).exp.const_mul a
  rw [hder.deriv]
  field_simp

end TheProjectedAluminiumNetOfC
